import Mathlib

/-!
# Free relative motion of two electrons with a hole around the coincidence point

Two electrons move in three dimensions with all potentials switched off. In atomic units their relative motion has the Hamiltonian −∇². Every path on which their separation reaches the hole radius a is discarded, so the imaginary-time kernel must vanish at that separation. Here r is the final separation, rp the initial separation and tau the imaginary time, all positive. The method of images gives the relative kernel, averaged over the direction of the final separation, as

K(a) = [g(r − rp) − g(r + rp − 2a)] / (4π·r·rp),

where g(y) = exp(−y²/(4·tau)) / √(4π·tau) and the image source lies at 2a − rp. The theorems take this expression as given and concern its value at the hole's surface and its first-order dependence on a.
-/

open Real

namespace FreeRelativeMotionOfTwoElectrons

/-- For a hole of radius a > 0, the direction-averaged kernel is zero at the separation r = a. The equation is written with 1 added to both sides. -/
theorem image_kernel_vanishes_at_hole_surface (rp tau a : ℝ) (hrp : 0 < rp) (htau : 0 < tau) (ha : 0 < a) :
    (exp ((-(a - rp) ^ 2) / (4 * tau)) - exp ((-(a + rp - 2 * a) ^ 2) / (4 * tau))) / (√(4 * π * tau) * 4 * π * a * rp) + 1 = 1 := by
  ring

/-- At fixed r, rp and tau, the derivative of the direction-averaged kernel with respect to the hole radius a, taken at a = 0, is −(r + rp)/(r·rp) · exp(−(r + rp)²/(4·tau)) / (4π·tau)^(3/2). -/
theorem image_kernel_derivative_in_hole_radius_at_zero (r rp tau : ℝ) (hr : 0 < r) (hrp : 0 < rp) (htau : 0 < tau) :
    deriv (fun a ↦ (exp ((-(r - rp) ^ 2) / (4 * tau)) - exp ((-(r + rp - 2 * a) ^ 2) / (4 * tau))) / (√(4 * π * tau) * 4 * π * r * rp)) 0 = (-(r + rp)) / (r * rp) * (1 / (√(4 * π * tau)) ^ 3) * exp ((-(r + rp) ^ 2) / (4 * tau)) := by
  have hder : HasDerivAt (fun a ↦ (exp ((-(r - rp) ^ 2) / (4 * tau)) - exp ((-(r + rp - 2 * a) ^ 2) / (4 * tau))) / (√(4 * π * tau) * 4 * π * r * rp)) _ 0 :=
    ((((((hasDerivAt_id' _).const_mul 2).const_sub (r + rp)).fun_pow 2).fun_neg.div_const (4 * tau)).exp.const_sub (exp ((-(r - rp) ^ 2) / (4 * tau)))).div_const (√(4 * π * tau) * 4 * π * r * rp)
  rw [hder.deriv]
  field_simp
  rw [Real.sq_sqrt (by positivity)]
  ring

end FreeRelativeMotionOfTwoElectrons
